import Mathlib

/-!
# Silicon self-diffusion under point-defect injection

Silicon self-diffusion is modelled as running through interstitials and vacancies alone, with spatially uniform concentrations. Injection at the surface changes these concentrations at fixed temperature, but not the coefficients that weight them in the self-diffusivity. Recombination is in local equilibrium, so the product of the two concentrations keeps its equilibrium value.

The symbol f is the interstitial share of the equilibrium self-diffusivity, and s is the interstitial concentration divided by its equilibrium value. The self-diffusivity divided by its equilibrium value, called the diffusivity ratio, is then f·s + (1 − f)/s. For pulsed injection, s spends equal times at m − d and m + d, so m is its mean and d the deviation from it.
-/

open Real

namespace SiliconSelfDiffusionUnderPointDefect

/-- The diffusivity ratio minus one equals the product of s − 1 and f·s − (1 − f), divided by s. -/
theorem diffusivity_ratio_sub_one_factored (f s : ℝ) (hf : 0 < f) (hs : 0 < s) :
    f * s + (1 - f) / s - 1 = (s - 1) * (f * s - (1 - f)) / s := by
  field_simp
  ring

/-- The logarithmic slope of the diffusivity ratio with respect to s, at fixed f, is twice the interstitial share of self-diffusion at that s, minus one. -/
theorem log_slope_eq_twice_interstitial_share_sub_one (f s : ℝ) (hf : 0 < f) (hs : 0 < s) (hne : f * s + (1 - f) / s ≠ 0) :
    s * deriv (fun s ↦ log (f * s + (1 - f) / s)) s = 2 * f * s / (f * s + (1 - f) / s) - 1 := by
  have hder : HasDerivAt (fun s ↦ log (f * s + (1 - f) / s)) _ s :=
    (((hasDerivAt_id' _).const_mul f).fun_add ((hasDerivAt_const _ (1 - f)).fun_div (hasDerivAt_id' _) (by positivity))).log hne
  rw [hder.deriv]
  grind

/-- The diffusivity ratios at relative interstitial concentrations s and 1/s add up to s + 1/s, an expression that does not contain f. -/
theorem diffusivity_ratio_add_ratio_at_inverse (f s : ℝ) (hf : 0 < f) (hs : 0 < s) :
    f * s + (1 - f) / s + (f / s + (1 - f) * s) = s + 1 / s := by
  ring

/-- The mean of the diffusivity ratios at m − d and m + d differs from the ratio at the constant value m by (1 − f)·d²/(m·(m² − d²)). -/
theorem pulsed_mean_ratio_sub_steady_ratio (f m d : ℝ) (hf : 0 < f) (hm : 0 < m) (hd : 0 < d) (hne : m - d ≠ 0)
    (hne1 : m * (m ^ 2 - d ^ 2) ≠ 0) :
    (f * (m - d) + (1 - f) / (m - d) + f * (m + d) + (1 - f) / (m + d)) / 2 - (f * m + (1 - f) / m) = (1 - f) * d ^ 2 / (m * (m ^ 2 - d ^ 2)) := by
  grind

end SiliconSelfDiffusionUnderPointDefect
